import Mathlib

/-!
# Crack growth under an exponential velocity law: identities for the lifetime

A brittle body holds one crack of length a under constant tensile stress σ. The stress intensity factor is K = Yσ√a with constant Y, the crack velocity is da/dt = v₀ exp(bK) with positive constants v₀ and b, and the body fails when K reaches the toughness K_c.

In the theorems, x = bK > 0 is the dimensionless stress intensity factor, and derivatives are taken with respect to x. The remaining life τ obeys dτ/dx = −t₀ x exp(−x), with t₀ = 2/(v₀b²Y²σ²), and vanishes at x = bK_c. The numbers c1 and c2 are the coefficients in the trial form τ/t₀ = c1 exp(−x) + c2 x exp(−x) + constant. The solution is τ = t₀[F(x) − F(bK_c)], where F(x) = (1 + x) exp(−x). The theorems are calculus and algebra steps in finding this solution and inverting it for x.
-/

open Real

namespace CrackGrowthUnderAnExponentialVelocity

/-- For x > 0, the derivative of the combination c1 exp(−x) + c2 x exp(−x) in the trial form for the remaining life is (−c1 + c2) exp(−x) − c2 x exp(−x), a combination of the same two basis functions. -/
theorem deriv_lifetime_trial_form (x c1 c2 : ℝ) (hx : 0 < x) :
    deriv (fun x ↦ c1 * exp (-x) + c2 * x * exp (-x)) x = ((-c1) + c2) * exp (-x) - c2 * x * exp (-x) := by
  have hder : HasDerivAt (fun x ↦ c1 * exp (-x) + c2 * x * exp (-x)) _ x :=
    ((hasDerivAt_id' _).fun_neg.exp.const_mul c1).fun_add (((hasDerivAt_id' _).const_mul c2).fun_mul (hasDerivAt_id' _).fun_neg.exp)
  rw [hder.deriv]
  ring

/-- For x > 0, the derivative of the basis function x exp(−x), divided by the function itself, equals 1/x − 1. -/
theorem log_deriv_second_basis_function (x : ℝ) (hx : 0 < x) :
    deriv (fun x ↦ x * exp (-x)) x / (x * exp (-x)) = 1 / x - 1 := by
  have hder : HasDerivAt (fun x ↦ x * exp (-x)) _ x :=
    (hasDerivAt_id' _).fun_mul (hasDerivAt_id' _).fun_neg.exp
  rw [hder.deriv]
  field_simp
  ring

/-- For x > 0, the function F(x) = (1 + x) exp(−x) in the remaining life has the derivative −x exp(−x). -/
theorem deriv_lifetime_function (x : ℝ) (hx : 0 < x) :
    deriv (fun x ↦ (1 + x) * exp (-x)) x = (-x) * exp (-x) := by
  have hder : HasDerivAt (fun x ↦ (1 + x) * exp (-x)) _ x :=
    ((hasDerivAt_id' _).const_add 1).fun_mul (hasDerivAt_id' _).fun_neg.exp
  rw [hder.deriv]
  ring

/-- For x > 0, the quantity w = −(1 + x) satisfies w exp(w) = −F(x)/e, where F(x) = (1 + x) exp(−x). -/
theorem lifetime_function_in_lambert_form (x : ℝ) (hx : 0 < x) :
    (-(1 + x)) * exp (-(1 + x)) = (-(1 + x)) * exp (-x) / exp 1 := by
  simp only [Real.exp_add, Real.exp_sub, Real.exp_neg]
  field_simp

end CrackGrowthUnderAnExponentialVelocity
